import Mathlib

/-!
# Franz dispersion of an electron in the gap of an insulating film

An electron with an energy in the band gap of an insulating film has a wave function whose amplitude decays with the constant κ along the film normal. The model keeps two nondegenerate bands with edges at k = 0, coupled by the momentum operator, to first order in k. The free-electron term, other bands, spin-orbit coupling and electric fields are left out, and the wave vector parallel to the interface is zero. This gives the Franz dispersion κ² = 2·m·(G/2 − ep)·(G/2 + ep)/(hb²·G).

Here m is the effective mass, equal at both band edges, hb the reduced Planck constant, G the band gap, and ep the electron energy measured from midgap, taken as positive (above midgap). G/2 − ep is the energy distance up to the conduction edge, G/2 + ep that down to the valence edge.
-/

open Real

namespace FranzDispersionOfAnElectronIn

/-- The Franz expression for κ², a product of the distances to the two band edges, equals m·G/(2·hb²) times 1 − (2·ep/G)². -/
theorem franz_kappa_sq_eq_midgap_form (m hb G ep : ℝ) (hm : 0 < m) (hhb : 0 < hb) (hG : 0 < G) (hep : 0 < ep) :
    2 * m * (G / 2 - ep) * (G / 2 + ep) / (hb ^ 2 * G) = m * G / (2 * hb ^ 2) * (1 - 4 * ep ^ 2 / G ^ 2) := by
  field_simp
  ring

/-- The derivative of the Franz expression for κ² with respect to the energy ep is 2·m/(hb²·G) times the distance to the conduction edge minus the distance to the valence edge. -/
theorem deriv_franz_kappa_sq_eq_edge_distance_difference (m hb G ep : ℝ) (hm : 0 < m) (hhb : 0 < hb) (hG : 0 < G) (hep : 0 < ep) :
    deriv (fun ep ↦ 2 * m * (G / 2 - ep) * (G / 2 + ep) / (hb ^ 2 * G)) ep = 2 * m * (G / 2 - ep - (G / 2 + ep)) / (hb ^ 2 * G) := by
  have hder : HasDerivAt (fun ep ↦ 2 * m * (G / 2 - ep) * (G / 2 + ep) / (hb ^ 2 * G)) _ ep :=
    ((((hasDerivAt_id' _).const_sub (G / 2)).const_mul (2 * m)).fun_mul ((hasDerivAt_id' _).const_add (G / 2))).div_const (hb ^ 2 * G)
  rw [hder.deriv]
  ring

end FranzDispersionOfAnElectronIn
